import Mathlib

/-!
# Sensitivities of the viscous limit of a heat pipe

A heat pipe carries latent heat by steady, laminar flow of an isothermal ideal vapour through a circular core, without slip, inertia or gravity. With evaporator-end pressure p₀ and condenser-end pressure x·p₀, the heat flow is Qsym·(1 − x²), where the viscous limit is taken as

Qsym = π a⁴ Lm p₀² / (16 μᵥ Rg Ts ell).

Here a is the core radius, Lm the constant molar latent heat, Rg the gas constant, Ts the temperature, and ell the effective length, the distance between the centroids of heat input and removal. The pressure p₀ = pinf·exp(−Lm/(Rg Ts)) is the saturation pressure, with constant prefactor pinf. The hard-sphere viscosity is μᵥ = mu·√(Mm Ts), where Mm is the molar mass and mu a constant coefficient. The sensitivity to a parameter X is (X/Qsym)·∂Qsym/∂X, with the other parameters fixed, including pinf and mu.
-/

open Real

namespace SensitivitiesOfTheViscousLimitOf

/-- The saturation pressure p₀ = pinf·exp(−Lm/(Rg Ts)) has the temperature derivative Lm·p₀/(Rg Ts²), the Clausius–Clapeyron form for an ideal vapour. -/
theorem saturation_pressure_temperature_derivative (Ts Lm Rg pinf : ℝ) (hTs : 0 < Ts) (hLm : 0 < Lm) (hRg : 0 < Rg) (hpinf : 0 < pinf) :
    deriv (fun Ts ↦ pinf * exp ((-Lm) / (Rg * Ts))) Ts = Lm * pinf * exp ((-Lm) / (Rg * Ts)) / (Rg * Ts ^ 2) := by
  have hder : HasDerivAt (fun Ts ↦ pinf * exp ((-Lm) / (Rg * Ts))) _ Ts :=
    ((hasDerivAt_const _ (-Lm)).fun_div ((hasDerivAt_id' _).const_mul Rg) (by positivity)).exp.const_mul pinf
  rw [hder.deriv]
  field_simp
  ring

/-- The sensitivity of the viscous limit to the core radius is 4. -/
theorem viscous_limit_radius_sensitivity_eq_four (a mu ell Ts Lm Mm Rg pinf Qsym : ℝ) (ha : 0 < a) (hmu : 0 < mu) (hell : 0 < ell)
    (hTs : 0 < Ts) (hLm : 0 < Lm) (hMm : 0 < Mm) (hRg : 0 < Rg) (hpinf : 0 < pinf)
    (eQsym : Qsym = π * a ^ 4 * Lm * (pinf * exp ((-Lm) / (Rg * Ts))) ^ 2 / (16 * mu * √(Mm * Ts) * Rg * Ts * ell)) :
    a * deriv (fun a ↦ π * a ^ 4 * Lm * (pinf * exp ((-Lm) / (Rg * Ts))) ^ 2 / (16 * mu * √(Mm * Ts) * Rg * Ts * ell)) a / Qsym = 4 := by
  subst eQsym
  have hder : HasDerivAt (fun a ↦ π * a ^ 4 * Lm * (pinf * exp ((-Lm) / (Rg * Ts))) ^ 2 / (16 * mu * √(Mm * Ts) * Rg * Ts * ell)) _ a :=
    (((((hasDerivAt_id' _).fun_pow 4).const_mul π).mul_const Lm).mul_const ((pinf * exp ((-Lm) / (Rg * Ts))) ^ 2)).div_const (16 * mu * √(Mm * Ts) * Rg * Ts * ell)
  rw [hder.deriv]
  field_simp
  ring

/-- The sensitivity of the viscous limit to the effective length is −1. -/
theorem viscous_limit_effective_length_sensitivity_eq_neg_one (a mu ell Ts Lm Mm Rg pinf Qsym : ℝ) (ha : 0 < a) (hmu : 0 < mu) (hell : 0 < ell)
    (hTs : 0 < Ts) (hLm : 0 < Lm) (hMm : 0 < Mm) (hRg : 0 < Rg) (hpinf : 0 < pinf)
    (eQsym : Qsym = π * a ^ 4 * Lm * (pinf * exp ((-Lm) / (Rg * Ts))) ^ 2 / (16 * mu * √(Mm * Ts) * Rg * Ts * ell)) :
    ell * deriv (fun ell ↦ π * a ^ 4 * Lm * (pinf * exp ((-Lm) / (Rg * Ts))) ^ 2 / (16 * mu * √(Mm * Ts) * Rg * Ts * ell)) ell / Qsym = -1 := by
  subst eQsym
  have hder : HasDerivAt (fun ell ↦ π * a ^ 4 * Lm * (pinf * exp ((-Lm) / (Rg * Ts))) ^ 2 / (16 * mu * √(Mm * Ts) * Rg * Ts * ell)) _ ell :=
    (hasDerivAt_const _ (π * a ^ 4 * Lm * (pinf * exp ((-Lm) / (Rg * Ts))) ^ 2)).fun_div ((hasDerivAt_id' _).const_mul (16 * mu * √(Mm * Ts) * Rg * Ts)) (by positivity)
  rw [hder.deriv]
  field_simp
  ring

/-- The sensitivity of the viscous limit to temperature, including the temperature dependence of the saturation pressure and the viscosity, is 2 Lm/(Rg Ts) − 3/2. -/
theorem viscous_limit_temperature_sensitivity (a mu ell Ts Lm Mm Rg pinf Qsym : ℝ) (ha : 0 < a) (hmu : 0 < mu) (hell : 0 < ell)
    (hTs : 0 < Ts) (hLm : 0 < Lm) (hMm : 0 < Mm) (hRg : 0 < Rg) (hpinf : 0 < pinf)
    (eQsym : Qsym = π * a ^ 4 * Lm * (pinf * exp ((-Lm) / (Rg * Ts))) ^ 2 / (16 * mu * √(Mm * Ts) * Rg * Ts * ell)) :
    Ts * deriv (fun Ts ↦ π * a ^ 4 * Lm * (pinf * exp ((-Lm) / (Rg * Ts))) ^ 2 / (16 * mu * √(Mm * Ts) * Rg * Ts * ell)) Ts / Qsym = 2 * Lm / (Rg * Ts) - 3 / 2 := by
  subst eQsym
  have hder : HasDerivAt (fun Ts ↦ π * a ^ 4 * Lm * (pinf * exp ((-Lm) / (Rg * Ts))) ^ 2 / (16 * mu * √(Mm * Ts) * Rg * Ts * ell)) _ Ts :=
    (((((hasDerivAt_const _ (-Lm)).fun_div ((hasDerivAt_id' _).const_mul Rg) (by positivity)).exp.const_mul pinf).fun_pow 2).const_mul (π * a ^ 4 * Lm)).fun_div (((((((hasDerivAt_id' _).const_mul Mm).sqrt (by positivity)).const_mul (16 * mu)).mul_const Rg).fun_mul (hasDerivAt_id' _)).mul_const ell) (by positivity)
  rw [hder.deriv]
  field_simp
  rw [Real.sq_sqrt (by positivity)]
  ring

/-- At fixed molar latent heat, saturation pressure and viscosity coefficient mu, the sensitivity of the viscous limit to the molar mass is −1/2. -/
theorem viscous_limit_molar_mass_sensitivity_eq_neg_half (a mu ell Ts Lm Mm Rg pinf Qsym : ℝ) (ha : 0 < a) (hmu : 0 < mu) (hell : 0 < ell)
    (hTs : 0 < Ts) (hLm : 0 < Lm) (hMm : 0 < Mm) (hRg : 0 < Rg) (hpinf : 0 < pinf)
    (eQsym : Qsym = π * a ^ 4 * Lm * (pinf * exp ((-Lm) / (Rg * Ts))) ^ 2 / (16 * mu * √(Mm * Ts) * Rg * Ts * ell)) :
    Mm * deriv (fun Mm ↦ π * a ^ 4 * Lm * (pinf * exp ((-Lm) / (Rg * Ts))) ^ 2 / (16 * mu * √(Mm * Ts) * Rg * Ts * ell)) Mm / Qsym = (-1) / 2 := by
  subst eQsym
  have hder : HasDerivAt (fun Mm ↦ π * a ^ 4 * Lm * (pinf * exp ((-Lm) / (Rg * Ts))) ^ 2 / (16 * mu * √(Mm * Ts) * Rg * Ts * ell)) _ Mm :=
    (hasDerivAt_const _ (π * a ^ 4 * Lm * (pinf * exp ((-Lm) / (Rg * Ts))) ^ 2)).fun_div (((((((hasDerivAt_id' _).mul_const Ts).sqrt (by positivity)).const_mul (16 * mu)).mul_const Rg).mul_const Ts).mul_const ell) (by positivity)
  rw [hder.deriv]
  field_simp
  rw [Real.sq_sqrt (by positivity)]
  ring

/-- The fraction 1 − x² of the viscous limit equals twice the product of 1 − x, the pressure drop in units of p₀, and (1 + x)/2, the mean of the two end densities in units of the evaporator-end density. -/
theorem heat_flow_fraction_factors_into_pressure_drop_and_mean_density (x : ℝ) (hx : 0 < x) :
    1 - x ^ 2 = 2 * (1 - x) * (1 + x) / 2 := by
  ring

end SensitivitiesOfTheViscousLimitOf
